import Mathlib

/-!
# Born charges and pattern charges in hexagonal La₂O₃

The model cell of hexagonal La₂O₃ holds two equivalent La ions, a pair of equivalent O ions and a third O. Its in-plane polar vibrations are built from two patterns: in A, La moves against all O; in B, the O pair moves against the third O.

AL and AO are the masses of one La and one O ion. qL, qO and qC are the in-plane Born charges of each La, each O of the pair and the third O, in units of the elementary charge e. They add to zero over the cell. r1 and r2 are the reduced masses of A and B; g1 and g2 are the patterns' dipoles per unit normal coordinate, divided by e.

AL, AO, qL and qO are assumed positive, which leaves out the negative qO expected for oxygen.
-/

open Real

namespace BornChargesAndPatternChargesIn

/-- In pattern A, each La moves by √r1/(2·AL) and each O by −√r1/(3·AO) per unit normal coordinate. The ion charges times these displacements add up to g1 = 2·qL/√r1. -/
theorem charge_of_lanthanum_oxygen_pattern (AL AO qL qO r1 g1 qC : ℝ) (hAL : 0 < AL) (hAO : 0 < AO) (hqL : 0 < qL) (hqO : 0 < qO)
    (er1 : r1 = 1 / (1 / (2 * AL) + 1 / (3 * AO))) (eg1 : g1 = 2 * qL / √r1)
    (eqC : qC = (-2) * qL - 2 * qO) :
    2 * qL * √r1 / (2 * AL) - (2 * qO + qC) * √r1 / (3 * AO) = g1 := by
  subst eqC eg1 er1
  grind

/-- In pattern B, each O of the pair moves by √r2/(2·AO) and the third O by −√r2/AO per unit normal coordinate. The ion charges times these displacements add up to g2 = 2·(qO − qC)/(3·√r2). -/
theorem charge_of_oxygen_oxygen_pattern (AO qL qO qC r2 g2 : ℝ) (hAO : 0 < AO) (hqL : 0 < qL) (hqO : 0 < qO)
    (eqC : qC = (-2) * qL - 2 * qO) (er2 : r2 = 2 * AO / 3)
    (eg2 : g2 = 2 * (qO - qC) / (3 * √r2)) :
    2 * qO * √r2 / (2 * AO) - qC * √r2 / AO = g2 := by
  subst eg2 er2 eqC
  field_simp
  rw [Real.sq_sqrt (by positivity)]
  ring

/-- The Born charge of each O of the pair is −√r1·g1/3 + √r2·g2/2. -/
theorem paired_oxygen_charge_from_pattern_charges (AL AO qL qO r1 g1 qC r2 g2 : ℝ) (hAL : 0 < AL) (hAO : 0 < AO) (hqL : 0 < qL)
    (hqO : 0 < qO) (er1 : r1 = 1 / (1 / (2 * AL) + 1 / (3 * AO))) (eg1 : g1 = 2 * qL / √r1)
    (eqC : qC = (-2) * qL - 2 * qO) (er2 : r2 = 2 * AO / 3)
    (eg2 : g2 = 2 * (qO - qC) / (3 * √r2)) :
    (-√r1) * g1 / 3 + √r2 * g2 / 2 = qO := by
  subst eg2 er2 eqC eg1 er1
  field_simp
  ring

/-- The Born charge of the third O is −√r1·g1/3 − √r2·g2. -/
theorem third_oxygen_charge_from_pattern_charges (AL AO qL qO r1 g1 qC r2 g2 : ℝ) (hAL : 0 < AL) (hAO : 0 < AO) (hqL : 0 < qL)
    (hqO : 0 < qO) (er1 : r1 = 1 / (1 / (2 * AL) + 1 / (3 * AO))) (eg1 : g1 = 2 * qL / √r1)
    (eqC : qC = (-2) * qL - 2 * qO) (er2 : r2 = 2 * AO / 3)
    (eg2 : g2 = 2 * (qO - qC) / (3 * √r2)) :
    (-√r1) * g1 / 3 - √r2 * g2 = qC := by
  subst eg2 er2 eqC eg1 er1
  field_simp
  ring

end BornChargesAndPatternChargesIn
